import Mathlib

/-!
# A Lorentzian laser line with its wings cut by a broad envelope

A laser spectrum is modelled as S(x) = L(x)·T(x/w), where x is the wavelength offset from the line centre, L is a unit-area Lorentzian of half width γ, and T is an even envelope with T(0) = 1 and half width w in x (both widths at half maximum). Write d = γ/w, y = x/γ and u = x/w = d·y. The envelope removes the energy (d/π)∫(1 − T(u))/(u² + d²) du, integrated over all real u.

For the model envelope T(u) = 1/(1 + u²), the spectrum relative to its peak is 1/((1 + y²)(1 + d²y²)). The energy between y = −Y and y = Y is 2/π times its integral from 0 to Y. Finally, q = Γ/(2w), where Γ is the full width at half maximum of S, so q = d·y at the positive half-maximum point.
-/

open Real

namespace ALorentzianLaserLineWithIts

/-- For positive u and d, replacing the factor 1/(u² + d²) in the energy-loss integrand by 1/u² raises it by exactly d²/(u²(u² + d²)). -/
theorem energy_loss_kernel_difference (u d : ℝ) (hu : 0 < u) (hd : 0 < d) :
    1 / u ^ 2 - 1 / (u ^ 2 + d ^ 2) = d ^ 2 / (u ^ 2 * (u ^ 2 + d ^ 2)) := by
  field_simp
  ring

/-- For positive y and d with d² ≠ 1, the model spectrum relative to its peak equals the difference of the Lorentzian terms 1/(1 + y²) and d²/(1 + d²y²), divided by 1 − d². -/
theorem model_spectrum_partial_fractions (y d : ℝ) (hy : 0 < y) (hd : 0 < d) (hne : 1 - d ^ 2 ≠ 0) :
    1 / ((1 + y ^ 2) * (1 + d ^ 2 * y ^ 2)) = (1 / (1 + y ^ 2) - d ^ 2 / (1 + d ^ 2 * y ^ 2)) / (1 - d ^ 2) := by
  field_simp
  ring

/-- For positive Y and d with d² ≠ 1, the derivative of (arctan Y − d·arctan(d·Y))/(1 − d²) with respect to Y is the model spectrum relative to its peak at y = Y. -/
theorem model_spectrum_antiderivative (Y d : ℝ) (hY : 0 < Y) (hd : 0 < d) (hne : 1 - d ^ 2 ≠ 0) :
    deriv (fun Y ↦ (arctan Y - d * arctan (d * Y)) / (1 - d ^ 2)) Y = 1 / ((1 + Y ^ 2) * (1 + d ^ 2 * Y ^ 2)) := by
  have hder : HasDerivAt (fun Y ↦ (arctan Y - d * arctan (d * Y)) / (1 - d ^ 2)) _ Y :=
    ((hasDerivAt_id' _).arctan.fun_sub (((hasDerivAt_id' _).const_mul d).arctan.const_mul d)).div_const (1 - d ^ 2)
  rw [hder.deriv]
  field_simp
  ring

/-- For positive q, the value (1 − q²)/(1 + q²), put in place of y², satisfies the half-maximum condition (1 + y²)(1 + q²) = 2 of the model spectrum. -/
theorem squared_offset_satisfies_half_maximum_condition (q : ℝ) (hq : 0 < q) :
    (1 + (1 - q ^ 2) / (1 + q ^ 2)) * (1 + q ^ 2) = 2 := by
  field_simp
  ring

end ALorentzianLaserLineWithIts
